import Mathlib

/-!
# Log-log slope and curvature of the boron pressure of HBO₂ and H₃BO₃ over B₂O₃ in steam

Condensed B₂O₃ is in equilibrium with steam and the ideal gases HBO₂ and H₃BO₃ at fixed temperature and oxide activity. By mass action, the pressures of these two species are proportional to w^(1/2) and w^(3/2), where w is the equilibrium steam pressure. They are equal, each with value p*, at w = w*. With x = w/w* > 0, the total boron pressure p_B obeys p_B/p* = √x·(1 + x), which is taken as given.

The symbol sx stands for 1/2 + x/(1 + x), the mean of the orders 1/2 and 3/2 weighted by each species' share of the boron. In the second theorem, g > 0 is a chosen value of x, and y = ln(x/g), so that x = g·exp(y). A derivative with respect to y at y = 0 is thus one with respect to ln w at x = g.
-/

open Real

namespace LogLogSlopeAndCurvatureOf

/-- For x > 0, the log-log slope of the total boron pressure against steam pressure, x·d/dx ln(√x·(1 + x)), equals sx = 1/2 + x/(1 + x). -/
theorem log_log_slope_of_boron_pressure (x sx : ℝ) (hx : 0 < x) (esx : sx = 1 / 2 + x / (1 + x)) :
    x * deriv (fun x ↦ log (√x * (1 + x))) x = sx := by
  subst esx
  have hder : HasDerivAt (fun x ↦ log (√x * (1 + x))) _ x :=
    (((hasDerivAt_id' _).sqrt (by positivity)).fun_mul ((hasDerivAt_id' _).const_add 1)).log (by positivity)
  rw [hder.deriv]
  field_simp
  rw [Real.sq_sqrt (by positivity)]
  ring

/-- At x = g > 0, the derivative of the slope 1/2 + x/(1 + x) with respect to the logarithm of the steam pressure equals g/(1 + g)². -/
theorem derivative_of_slope_in_log_steam_pressure (g : ℝ) (hg : 0 < g) :
    deriv (fun y ↦ 1 / 2 + g * exp y / (1 + g * exp y)) 0 = g / (1 + g) ^ 2 := by
  have hder : HasDerivAt (fun y ↦ 1 / 2 + g * exp y / (1 + g * exp y)) _ 0 :=
    (((hasDerivAt_id' _).exp.const_mul g).fun_div (((hasDerivAt_id' _).exp.const_mul g).const_add 1) (by positivity)).const_add (1 / 2)
  rw [hder.deriv]
  simp
  ring

end LogLogSlopeAndCurvatureOf
